import Mathlib

/-!
# Hartree–Fock spiral of the Hubbard model on an anisotropic triangular lattice

The one-band Hubbard model with repulsion U has hopping t on the square-lattice bonds (1,0) and (0,1), and t′ on (1,1). Energies are in units of t, the lattice spacing is 1, and rs = t′/t. At wave vector k = (kx, ky) the dispersion is ε(k) = −2(cos kx + cos ky) − 2·rs·cos(kx + ky). In the Hartree–Fock approximation with uniform density and planar spiral order of wave vector Q, the bands are s ± √(d² + Δ²). Here s and d are half the sum and half the difference of ε(k + Q/2) and ε(k − Q/2), and Δ is U times the ordered moment. The Néel state has Q = (π,π). For Q = (q,q), y = cos(q/2), and Dy is the Brillouin-zone average of d² written in y. Its form 2(1 − cos q) + 2·rs²·(1 − cos² q) is taken as given.
-/

open Real

namespace HartreeFockSpiralOfTheHubbard

/-- At the Néel wave vector Q = (π,π), the bond sum for the band centre s reduces to the diagonal-bond term 2·rs·cos(kx + ky). -/
theorem neel_band_centre_eq_diagonal_hopping_term (kx ky rs : ℝ) (hrs : 0 < rs) :
    (-2) * (cos (π / 2) * cos kx + cos (π / 2) * cos ky + rs * cos ((π + π) / 2) * cos (kx + ky)) = 2 * rs * cos (kx + ky) := by
  simp
  ring

/-- With 2y² − 1 substituted for cos q, the expression 2(1 − cos q) + 2·rs²·(1 − cos² q) for the average of d² equals Dy = (1 − y²)(4 + 8·rs²·y²). -/
theorem mean_square_half_difference_in_half_angle_cosine (rs y Dy : ℝ) (hrs : 0 < rs) (hy : 0 < y)
    (eDy : Dy = (1 - y ^ 2) * (4 + 8 * rs ^ 2 * y ^ 2)) :
    2 * (1 - (2 * y ^ 2 - 1)) + 2 * rs ^ 2 * (1 - (2 * y ^ 2 - 1) ^ 2) = Dy := by
  subst eDy
  ring

end HartreeFockSpiralOfTheHubbard
